import Mathlib

/-!
# Phonon-mediated interaction between electrons in a polar crystal

Electrons in a crystal couple linearly to harmonic phonons. Eliminating the phonons leaves a retarded interaction between the electrons, proportional to 2W/(w² − W²), where w is the angular frequency of the density motion and W that of the phonon. In a polar crystal such as GaAs, W is the frequency of a single undamped, dispersionless longitudinal optical branch with Fröhlich coupling. There, ei is the high-frequency relative dielectric constant, which contains only the electronic screening, and ec is the static one. In units of the bare Coulomb interaction e²/(ε_v q²), with ε_v the vacuum permittivity and q the wavenumber, the instantaneous repulsion is 1/ei and the phonon part is (1/ei − 1/ec)·W²/(w² − W²). Both frequencies are positive and w differs from W.
-/

open Real

namespace PhononMediatedInteractionBetweenElectronsIn

/-- The frequency factor 2W/(w² − W²) of the phonon-mediated interaction equals the difference of the two simple fractions 1/(w − W) and 1/(w + W). -/
theorem phonon_interaction_partial_fractions (W w : ℝ) (hW : 0 < W) (hw : 0 < w) (hne : w ^ 2 - W ^ 2 ≠ 0) (hne1 : w - W ≠ 0) :
    2 * W / (w ^ 2 - W ^ 2) = 1 / (w - W) - 1 / (w + W) := by
  field_simp
  ring

/-- The instantaneous repulsion and the phonon part, in units of the bare Coulomb interaction, add up to a single fraction with numerator w² − W²·ei/ec and denominator ei·(w² − W²). -/
theorem repulsion_plus_phonon_part_eq_single_fraction (W w ei ec : ℝ) (hW : 0 < W) (hw : 0 < w) (hei : 0 < ei) (hec : 0 < ec)
    (hne : w ^ 2 - W ^ 2 ≠ 0) (hne1 : ei * (w ^ 2 - W ^ 2) ≠ 0) :
    1 / ei + (1 / ei - 1 / ec) * W ^ 2 / (w ^ 2 - W ^ 2) = (w ^ 2 - W ^ 2 * ei / ec) / (ei * (w ^ 2 - W ^ 2)) := by
  field_simp
  ring

end PhononMediatedInteractionBetweenElectronsIn
